import Mathlib

/-!
# Etching of a metal surface with permanent site blocking

A model palladium surface is etched by a vapour whose ligands can also decompose. An active site loses one metal atom at rate ke and stays active, or is permanently blocked by ligand fragments at rate kd. Both rates are constant and independent of the number of atoms already lost, and the metal never runs out. All sites start active at time t = 0. The ratio ke/kd is r, and z is the variable of the generating function ∑ zⁿP(n), where P(n) is the probability that a site loses exactly n atoms before it is blocked.

For the ligand coverage, Langmuir adsorption at fixed pressure P is assumed, with equilibrium constant K₀·exp(b·q). Here b = 1/(k_B·T), q is the adsorption energy and g = K₀·P, with K₀ and q independent of temperature.
-/

open Real

namespace EtchingOfAMetalSurfaceWith

/-- The expression exp(−(ke + kd)t)·(ke·t)³/6 for the fraction of sites that are active and have lost three atoms satisfies its rate equation. The gain is ke times the active fraction that has lost two atoms, and the loss is (ke + kd) times the fraction itself. -/
theorem active_fraction_three_atoms_lost_rate_equation (ke kd t : ℝ) (hke : 0 < ke) (hkd : 0 < kd) (ht : 0 < t) :
    deriv (fun t ↦ exp ((-(ke + kd)) * t) * (ke * t) ^ 3 / 6) t = ke * exp ((-(ke + kd)) * t) * (ke * t) ^ 2 / 2 - (ke + kd) * exp ((-(ke + kd)) * t) * (ke * t) ^ 3 / 6 := by
  have hder : HasDerivAt (fun t ↦ exp ((-(ke + kd)) * t) * (ke * t) ^ 3 / 6) _ t :=
    (((hasDerivAt_id' _).const_mul (-(ke + kd))).exp.fun_mul (((hasDerivAt_id' _).const_mul ke).fun_pow 3)).div_const 6
  rw [hder.deriv]
  ring

/-- The derivative of the generating function 1/(1 + r(1 − z)) with respect to z at z = 1, which is the mean number of atoms removed per site, equals r. -/
theorem mean_atoms_removed_from_generating_function (r : ℝ) (hr : 0 < r) (hne : 1 + r * (1 - 1) ≠ 0) :
    deriv (fun z ↦ 1 / (1 + r * (1 - z))) 1 = r := by
  have hder : HasDerivAt (fun z ↦ 1 / (1 + r * (1 - z))) _ 1 :=
    (hasDerivAt_const _ 1).fun_div ((((hasDerivAt_id' _).const_sub 1).const_mul r).const_add 1) (by positivity)
  rw [hder.deriv]
  ring

/-- Let each removal consist of two successive stages of rate 2ke, so that it is completed before blocking with probability p = (2r/(2r + 1))². Then the mean number of atoms removed per site, p/(1 − p), equals 4r²/(1 + 4r). -/
theorem mean_atoms_removed_two_stage_removal (r : ℝ) (hr : 0 < r) (hne : 1 - (2 * r / (2 * r + 1)) ^ 2 ≠ 0) :
    (2 * r / (2 * r + 1)) ^ 2 / (1 - (2 * r / (2 * r + 1)) ^ 2) = 4 * r ^ 2 / (1 + 4 * r) := by
  grind

/-- For the Langmuir coverage θ = g·exp(b·q)/(1 + g·exp(b·q)), the derivative of ln θ with respect to b is q(1 − θ). -/
theorem deriv_log_langmuir_coverage_inverse_temperature (b g q : ℝ) (hb : 0 < b) (hg : 0 < g) (hq : 0 < q) :
    deriv (fun b ↦ log (g * exp (b * q) / (1 + g * exp (b * q)))) b = q * (1 - g * exp (b * q) / (1 + g * exp (b * q))) := by
  have hder : HasDerivAt (fun b ↦ log (g * exp (b * q) / (1 + g * exp (b * q)))) _ b :=
    ((((hasDerivAt_id' _).mul_const q).exp.const_mul g).fun_div ((((hasDerivAt_id' _).mul_const q).exp.const_mul g).const_add 1) (by positivity)).log (by positivity)
  rw [hder.deriv]
  field_simp

end EtchingOfAMetalSurfaceWith
